import Mathlib

/-!
# Singlet and triplet excitation energies of a π-bonded defect in a two-level Bethe–Salpeter model

A π-bonded oxide defect has two equivalent sites, a filled bonding orbital and an empty antibonding orbital. The premise is the Bethe–Salpeter result for static screening: excitation energies satisfy Ω² = PQ, with P = D−W_J+W_K and Q = D−W_J+4K−W_K (singlet) or Q = D−W_J−W_K (triplet).

The quasiparticle gap D, screened electron–hole attraction W_J and screened exchange W_K are gD, gJ, gW in general and sD, sJ, sW in the two-site model; sK is the bare exchange K. The hopping element is −t, with tt = t. The bare on-site and intersite repulsions U, V are u1, u2; their screened values W₁₁, W₁₂ are w1, w2. For uniform screening these equal U/ε, V/ε, with ee = ε. Finally, pp, qq are reference values of P, Q, and xa, ya are the derivatives of P, Q with respect to a perturbation parameter x.
-/

open Real

namespace SingletAndTripletExcitationEnergiesOf

/-- The squared triplet energy (D − W_J + W_K)(D − W_J − W_K) equals (D − W_J)² − W_K². -/
theorem triplet_energy_squared_as_difference_of_squares (gD gJ gW : ℝ) (hgD : 0 < gD) (hgJ : 0 < gJ) (hgW : 0 < gW) :
    (gD - gJ + gW) * (gD - gJ - gW) = (gD - gJ) ^ 2 - gW ^ 2 := by
  ring

/-- With the two-site values D = 2t + W₁₂, W_J = (W₁₁ + W₁₂)/2 and W_K = (W₁₁ − W₁₂)/2, the factor P = D − W_J + W_K common to singlet and triplet equals 2t. -/
theorem common_factor_eq_twice_hopping (tt w1 w2 sD sJ sW : ℝ) (htt : 0 < tt) (hw1 : 0 < w1) (hw2 : 0 < w2)
    (esD : sD = 2 * tt + w2) (esJ : sJ = (w1 + w2) / 2) (esW : sW = (w1 - w2) / 2) :
    sD - sJ + sW = 2 * tt := by
  subst esW esJ esD
  ring

/-- With the two-site values of D, W_J and W_K, and K = (U − V)/2, the singlet factor Q = D − W_J + 4K − W_K equals 2(t + 2K − W_K). -/
theorem singlet_factor_in_two_site_model (tt w1 w2 u1 u2 sD sJ sK sW : ℝ) (htt : 0 < tt) (hw1 : 0 < w1) (hw2 : 0 < w2)
    (hu1 : 0 < u1) (hu2 : 0 < u2) (esD : sD = 2 * tt + w2) (esJ : sJ = (w1 + w2) / 2)
    (esK : sK = (u1 - u2) / 2) (esW : sW = (w1 - w2) / 2) :
    sD - sJ + 4 * sK - sW = 2 * (tt + 2 * sK - sW) := by
  subst esW esK esJ esD
  ring

/-- With the two-site values of D, W_J and W_K, the triplet factor Q = D − W_J − W_K equals 2(t − W_K). -/
theorem triplet_factor_in_two_site_model (tt w1 w2 sD sJ sW : ℝ) (htt : 0 < tt) (hw1 : 0 < w1) (hw2 : 0 < w2)
    (esD : sD = 2 * tt + w2) (esJ : sJ = (w1 + w2) / 2) (esW : sW = (w1 - w2) / 2) :
    sD - sJ - sW = 2 * (tt - sW) := by
  subst esW esJ esD
  ring

/-- If the positive factors P and Q grow linearly in x at positive rates xa and ya, the derivative of the excitation energy √((P + xa·x)(Q + ya·x)) at x = 0 is (Q·xa + P·ya)/(2√(PQ)). -/
theorem excitation_energy_linear_response (xa ya pp qq : ℝ) (hxa : 0 < xa) (hya : 0 < ya) (hpp : 0 < pp) (hqq : 0 < qq) :
    deriv (fun x ↦ √((pp + xa * x) * (qq + ya * x))) 0 = (qq * xa + pp * ya) / (2 * √(pp * qq)) := by
  have hder : HasDerivAt (fun x ↦ √((pp + xa * x) * (qq + ya * x))) _ 0 :=
    ((((hasDerivAt_id' _).const_mul xa).const_add pp).fun_mul (((hasDerivAt_id' _).const_mul ya).const_add qq)).sqrt (by positivity)
  rw [hder.deriv]
  ring

/-- If the positive factors P and Q both shift by x, as when the gap changes by x at fixed integrals, the derivative of the excitation energy with respect to x at x = 0 is (P + Q)/(2√(PQ)). -/
theorem excitation_energy_response_to_gap_shift (pp qq : ℝ) (hpp : 0 < pp) (hqq : 0 < qq) :
    deriv (fun x ↦ √((pp + x) * (qq + x))) 0 = (pp + qq) / (2 * √(pp * qq)) := by
  have hder : HasDerivAt (fun x ↦ √((pp + x) * (qq + x))) _ 0 :=
    (((hasDerivAt_id' _).const_add pp).fun_mul ((hasDerivAt_id' _).const_add qq)).sqrt (by positivity)
  rw [hder.deriv]
  ring

/-- At fixed t, V and ε, half the derivative with respect to U of the squared singlet energy 4t(t + (U − V) − (U − V)/(2ε)) equals t(2 − 1/ε). -/
theorem half_deriv_singlet_energy_squared_wrt_onsite_repulsion (tt u1 u2 ee : ℝ) (htt : 0 < tt) (hu1 : 0 < u1) (hu2 : 0 < u2) (hee : 0 < ee) :
    deriv (fun u1 ↦ 4 * tt * (tt + (u1 - u2) - (u1 - u2) / (2 * ee))) u1 / 2 = tt * (2 - 1 / ee) := by
  have hder : HasDerivAt (fun u1 ↦ 4 * tt * (tt + (u1 - u2) - (u1 - u2) / (2 * ee))) _ u1 :=
    ((((hasDerivAt_id' _).sub_const u2).const_add tt).fun_sub (((hasDerivAt_id' _).sub_const u2).div_const (2 * ee))).const_mul (4 * tt)
  rw [hder.deriv]
  ring

/-- At fixed t, V and ε, half the derivative with respect to U of the squared triplet energy 4t(t − (U − V)/(2ε)) equals −t/ε. -/
theorem half_deriv_triplet_energy_squared_wrt_onsite_repulsion (tt u1 u2 ee : ℝ) (htt : 0 < tt) (hu1 : 0 < u1) (hu2 : 0 < u2) (hee : 0 < ee) :
    deriv (fun u1 ↦ 4 * tt * (tt - (u1 - u2) / (2 * ee))) u1 / 2 = (-tt) / ee := by
  have hder : HasDerivAt (fun u1 ↦ 4 * tt * (tt - (u1 - u2) / (2 * ee))) _ u1 :=
    ((((hasDerivAt_id' _).sub_const u2).div_const (2 * ee)).const_sub tt).const_mul (4 * tt)
  rw [hder.deriv]
  ring

end SingletAndTripletExcitationEnergiesOf
